import Mathlib

/-!
# Effective permittivity of a low-k line with damaged sidewalls

A dielectric line of width W lies between two ideal parallel electrodes. It is linear and isotropic, without free charge or fringing field. Plasma damage changes the relative permittivity from a to b in an equally thick layer at each sidewall. These two layers do not overlap and together occupy the fraction f of the width. The layers and the undamaged core act as capacitors in series, so the effective permittivity, defined through the capacitance, is the harmonic mean k_eff = 1/((1 − f)/a + f/b). The theorems are algebraic identities that start from this expression. The volume average of the permittivity is a + f(b − a). In damaged_fraction_gives_target_permittivity, t is a prescribed value of k_eff. In inverse_permittivity_linear_in_inverse_width, t is the damage depth at each sidewall, so that f = 2t/W.
-/

open Real

namespace EffectivePermittivityOfALowK

/-- For a core of thickness W − fW in series with damaged layers of total thickness fW, the effective permittivity equals ab/(b − f(b − a)), provided the denominators are nonzero. -/
theorem effective_permittivity_closed_form (a b W f : ℝ) (ha : 0 < a) (hb : 0 < b) (hW : 0 < W) (hf : 0 < f)
    (hne : (W - f * W) / a + f * W / b ≠ 0) (hne1 : b - f * (b - a) ≠ 0) :
    W / ((W - f * W) / a + f * W / b) = a * b / (b - f * (b - a)) := by
  grind

/-- The damaged layers' share of the series sum (1 − f)/a + f/b, which is their share of the voltage, equals fa/(b − f(b − a)), provided the denominators are nonzero. -/
theorem voltage_share_of_damaged_layers (a b f : ℝ) (ha : 0 < a) (hb : 0 < b) (hf : 0 < f) (hne : (1 - f) / a + f / b ≠ 0)
    (hne1 : b - f * (b - a) ≠ 0) :
    f / b / ((1 - f) / a + f / b) = f * a / (b - f * (b - a)) := by
  grind

/-- The volume average of the permittivity, multiplied by the denominator b − f(b − a) of the closed form of k_eff, equals ab + f(1 − f)(b − a)². -/
theorem volume_average_times_denominator (a b f : ℝ) (ha : 0 < a) (hb : 0 < b) (hf : 0 < f) :
    (a + f * (b - a)) * (b - f * (b - a)) = a * b + f * (1 - f) * (b - a) ^ 2 := by
  ring

/-- The volume average of the permittivity minus the effective permittivity equals f(1 − f)(b − a)²/(b − f(b − a)), provided the denominators are nonzero. -/
theorem volume_average_minus_effective_permittivity (a b f : ℝ) (ha : 0 < a) (hb : 0 < b) (hf : 0 < f) (hne : (1 - f) / a + f / b ≠ 0)
    (hne1 : b - f * (b - a) ≠ 0) :
    a + f * (b - a) - 1 / ((1 - f) / a + f / b) = f * (1 - f) * (b - a) ^ 2 / (b - f * (b - a)) := by
  grind

/-- At the damaged fraction f = b(t − a)/(t(b − a)), the effective permittivity equals the prescribed value t, provided the denominators are nonzero. -/
theorem damaged_fraction_gives_target_permittivity (a b t : ℝ) (ha : 0 < a) (hb : 0 < b) (ht : 0 < t)
    (hne : (1 - b * (t - a) / (t * (b - a))) / a + b * (t - a) / (t * (b - a)) / b ≠ 0)
    (hne1 : t * (b - a) ≠ 0) :
    1 / ((1 - b * (t - a) / (t * (b - a))) / a + b * (t - a) / (t * (b - a)) / b) = t := by
  grind

/-- For a core of thickness W − 2t between two damaged layers of depth t, the inverse effective permittivity equals 1/a − S/W, where S = 2t(b − a)/(ab). -/
theorem inverse_permittivity_linear_in_inverse_width (a b W t : ℝ) (ha : 0 < a) (hb : 0 < b) (hW : 0 < W) (ht : 0 < t) :
    ((W - 2 * t) / a + 2 * t / b) / W = 1 / a - 2 * t * (b - a) / (a * b) / W := by
  field_simp
  ring

end EffectivePermittivityOfALowK
